import Mathlib

/-!
# Shift of the reversal temperature of a solid-state exchange reaction

An exchange reaction between pure solids of fixed composition is considered at fixed pressure. Its reaction enthalpy H and reaction entropy S, products minus reactants for the reaction as written, do not depend on the temperature T. Both are positive, so the reaction Gibbs energy H − T·S is zero at the reversal temperature H/S.

The corrections dh to the enthalpy and ds to the entropy are also positive and independent of T. They change the reaction Gibbs energy at temperature T by dh − T·ds. In the second theorem, the number x scales both corrections together: x = 0 gives the uncorrected values, and x = 1 the fully corrected ones.
-/

open Real

namespace ShiftOfTheReversalTemperatureOf

/-- The shift of the reversal temperature equals the correction to the reaction Gibbs energy at the uncorrected reversal temperature, divided by the corrected reaction entropy. -/
theorem reversal_temperature_shift_eq_gibbs_correction_div_corrected_entropy (H S dh ds : ℝ) (hH : 0 < H) (hS : 0 < S) (hdh : 0 < dh) (hds : 0 < ds) :
    (H + dh) / (S + ds) - H / S = (dh - H / S * ds) / (S + ds) := by
  field_simp
  ring

/-- The derivative of the reversal temperature with respect to x, at x = 0, equals the full correction to the reaction Gibbs energy at the uncorrected reversal temperature, divided by the uncorrected reaction entropy. -/
theorem deriv_reversal_temperature_at_zero_correction (H S dh ds : ℝ) (hH : 0 < H) (hS : 0 < S) (hdh : 0 < dh) (hds : 0 < ds)
    (hne : S + 0 * ds ≠ 0) :
    deriv (fun x ↦ (H + x * dh) / (S + x * ds)) 0 = (dh - H / S * ds) / S := by
  have hder : HasDerivAt (fun x ↦ (H + x * dh) / (S + x * ds)) _ 0 :=
    (((hasDerivAt_id' _).mul_const dh).const_add H).fun_div (((hasDerivAt_id' _).mul_const ds).const_add S) (by positivity)
  rw [hder.deriv]
  field_simp
  ring

end ShiftOfTheReversalTemperatureOf
